import Mathlib

/-!
# Substrate surface stresses under a thin tensile film

A free elastic plate of thickness T carries a thin film under tension on its front. Y is the plate's biaxial modulus, E/(1 − ν), with Young's modulus E and Poisson ratio ν. Sf is the film force per unit width, the film's mean deposited stress times its thickness, with tension positive. The film is taken as so thin that this force acts at the front surface and keeps its deposited value. In linear thin-plate theory, force and moment balance give the midplane strain −Sf/(Y T) and the curvature 6 Sf/(Y T²), equal in both in-plane directions and positive when the front is hollow. At height z above the midplane, counted towards the film, the substrate stress is Y times the quantity strain minus curvature times z. The theorems start from these expressions.
-/

open Real

namespace SubstrateSurfaceStressesUnderAThin

/-- At the front surface, z = T/2, the substrate stress is −4 Sf/T, a compression under the tensile film. -/
theorem substrate_stress_at_front_surface (Y Sf T : ℝ) (hY : 0 < Y) (hSf : 0 < Sf) (hT : 0 < T) :
    Y * ((-Sf) / (Y * T) - 6 * Sf / (Y * T ^ 2) * (T / 2)) = (-4) * Sf / T := by
  field_simp
  ring

/-- At the back surface, z = −T/2, the substrate stress is 2 Sf/T, a tension. -/
theorem substrate_stress_at_back_surface (Y Sf T : ℝ) (hY : 0 < Y) (hSf : 0 < Sf) (hT : 0 < T) :
    Y * ((-Sf) / (Y * T) - 6 * Sf / (Y * T ^ 2) * ((-T) / 2)) = 2 * Sf / T := by
  field_simp
  ring

end SubstrateSurfaceStressesUnderAThin
